import Mathlib

/-!
# Stretching energy and period mismatch in diblock copolymer lamellae

An incompressible melt of A–B diblock copolymers forms lamellae of period L. Each chain has n segments of length l and equal volume, a fraction f of them in block A. The blocks reach from a sharp interface to the mid-planes of their domains, over the distances f L/2 and (1 − f) L/2. Each is a Gaussian spring: m segments stretched to z cost 3z²/(2ml²) in units of kT.

The free energy per chain is the sum of the stretching energy, proportional to L², and the interfacial energy, proportional to 1/L. At the equilibrium period L₀ they make up one third and two thirds of the total. The relative mismatch is u = (L − L₀)/L₀, here positive, so the period is larger than L₀.
-/

open Real

namespace StretchingEnergyAndPeriodMismatchIn

/-- The stretching energies of the two blocks add up to 3L²/(8nl²) per chain, in units of kT. The composition f cancels from the sum. -/
theorem sum_of_block_stretching_energies (n l L f : ℝ) (hn : 0 < n) (hl : 0 < l) (hL : 0 < L) (hf : 0 < f)
    (hne : 2 * (1 - f) * n * l ^ 2 ≠ 0) :
    3 * (f * L / 2) ^ 2 / (2 * f * n * l ^ 2) + 3 * ((1 - f) * L / 2) ^ 2 / (2 * (1 - f) * n * l ^ 2) = 3 * L ^ 2 / (8 * n * l ^ 2) := by
  field_simp
  ring

/-- When the period exceeds its equilibrium value by the fraction u, the free energy per chain exceeds its equilibrium value by the fraction u²(3 + u)/(3(1 + u)). -/
theorem relative_free_energy_penalty_of_extended_period (u : ℝ) (hu : 0 < u) :
    (1 + u) ^ 2 / 3 + 2 / (3 * (1 + u)) - 1 = u ^ 2 * (3 + u) / (3 * (1 + u)) := by
  field_simp
  ring

end StretchingEnergyAndPeriodMismatchIn
